import Mathlib

/-!
# Diffusion-limited plating in a resist cavity

Metal is plated onto the floor of a resist cavity with insulating vertical walls. The dissolved metal arrives by steady diffusion, first from the bath to the cavity mouth, then through resting liquid to the flat deposit. Df is the diffusion coefficient, and cf, cmouth and cs are the metal concentrations far from the resist, at the mouth and at the deposit surface. The length a is the present distance from deposit to mouth, d is the constant external diffusion length, and flux is the molar flux towards the deposit per cavity cross-section.

H is the final plated height, g the depth left unfilled above it, and S the total diffusion length at the start. A current ramp holds a fixed fraction of the rising diffusion limit. Compared with the largest constant current that never exceeds this fraction, it saves the fraction H/(2S) of the plating time.
-/

open Real

namespace DiffusionLimitedPlatingInAResist

/-- If the flux is set by the concentration difference between bath and deposit over the total length a + d, and the mouth concentration follows from this flux across the gap a, then diffusion over the external length d carries the same flux. -/
theorem external_flux_eq_overall_flux (d a cs cf Df flux cmouth : ℝ) (hd : 0 < d) (ha : 0 < a) (hcs : 0 < cs) (hcf : 0 < cf)
    (hDf : 0 < Df) (eflux : flux = Df * (cf - cs) / (a + d))
    (ecmouth : cmouth = cs + flux * a / Df) :
    Df * (cf - cmouth) / d = flux := by
  subst ecmouth eflux
  field_simp
  ring

/-- The fraction of plating time saved by the ramp, H/(2S), falls short of one half by the sum of the unfilled depth and the external diffusion length, divided by twice the total diffusion length at the start. -/
theorem half_minus_time_saving_eq (H g d S : ℝ) (hH : 0 < H) (hg : 0 < g) (hd : 0 < d) (eS : S = H + g + d) :
    1 / 2 - H / (2 * S) = (g + d) / (2 * S) := by
  subst eS
  field_simp
  ring

end DiffusionLimitedPlatingInAResist
